import Mathlib

/-!
# Adatom density and edge current on a nitride mask in selective SiGe growth

SiGe grows selectively in crystal stripes between long, parallel, nitride-covered gates. Adatoms land on the nitride at a uniform rate f per unit area and diffuse until they desorb, with lifetime tau, or reach a window edge, where the crystal takes them up irreversibly. No nuclei form on the nitride. The diffusion length is lam, so the diffusion coefficient is D = lam²/tau, taken as constant over the mask. The mask width b is the length of the exposed path across one gate: up one sidewall, over the top and down the other. The coordinate x runs along this path from the middle of the gate, with the window edges at x = ±b/2. The parameters f, tau, lam and b are positive. The theorems take as given the steady-state adatom density n(x) = f·tau·[1 − cosh(x/lam)/cosh(b/(2·lam))], from the balance D·d²n/dx² + f − n/tau = 0.
-/

open Real

namespace AdatomDensityAndEdgeCurrentOn

/-- The adatom density n(x) on the mask is zero at the window edge x = b/2. -/
theorem adatom_density_vanishes_at_right_edge (f tau lam b : ℝ) (hf : 0 < f) (htau : 0 < tau) (hlam : 0 < lam) (hb : 0 < b) :
    f * tau * (1 - cosh (b / 2 / lam) / cosh (b / (2 * lam))) = 0 := by
  field_simp
  ring

/-- The adatom density n(x) on the mask is zero at the opposite window edge, x = −b/2. -/
theorem adatom_density_vanishes_at_left_edge (f tau lam b : ℝ) (hf : 0 < f) (htau : 0 < tau) (hlam : 0 < lam) (hb : 0 < b) :
    f * tau * (1 - cosh ((-b) / 2 / lam) / cosh (b / (2 * lam))) = 0 := by
  simp only [Real.sinh_eq, Real.cosh_eq, Real.tanh_eq_sinh_div_cosh]
  field_simp
  ring

/-- The diffusion current per unit length of stripe, −D·dn/dx with D = lam²/tau, equals f·lam·tanh(b/(2·lam)) at the window edge x = b/2. -/
theorem diffusion_current_at_window_edge (f tau lam b : ℝ) (hf : 0 < f) (htau : 0 < tau) (hlam : 0 < lam) (hb : 0 < b) :
    (-lam ^ 2) / tau * deriv (fun x ↦ f * tau * (1 - cosh (x / lam) / cosh (b / (2 * lam)))) (b / 2) = f * lam * tanh (b / (2 * lam)) := by
  have hder : HasDerivAt (fun x ↦ f * tau * (1 - cosh (x / lam) / cosh (b / (2 * lam)))) _ (b / 2) :=
    ((((hasDerivAt_id' _).div_const lam).cosh.div_const (cosh (b / (2 * lam)))).const_sub 1).const_mul (f * tau)
  rw [hder.deriv]
  rw [Real.tanh_eq_sinh_div_cosh]
  field_simp

end AdatomDensityAndEdgeCurrentOn
